import Mathlib

/-!
# Leakage scatter among capacitors that hold at least one trap

Leakage through a capacitor's oxide is modelled as the sum of the currents through independent, uniformly placed traps. The number of traps per device is Poisson distributed with mean n > 0. The symbol g > 0 stands for ⟨i²⟩/⟨i⟩², where i is the one-trap current and the averages run over trap depth.

The following are taken as premises. The relative variance of the leakage (variance over squared mean) across all devices is S = g/n. A fraction exp(−n) of the devices has no trap and carries no trap current; the fraction p = 1 − exp(−n) is occupied, holding at least one trap. Restricting the average to occupied devices divides both the mean and the mean square of the leakage by p, so their relative variance is C = p(1 + S) − 1. The theorems are algebraic identities between these expressions, written in g and n.
-/

open Real

namespace LeakageScatterAmongCapacitorsThatHold

/-- The relative variance over all devices, S = g/n, equals exp(−n)/p + C/p. The first term is the ratio of empty to occupied devices, and the second is the relative variance among occupied devices divided by their fraction. -/
theorem relative_variance_splits_into_empty_and_occupied_terms (g n : ℝ) (hg : 0 < g) (hn : 0 < n) (hne : 1 - exp (-n) ≠ 0) :
    exp (-n) / (1 - exp (-n)) + ((1 - exp (-n)) * (1 + g / n) - 1) / (1 - exp (-n)) = g / n := by
  field_simp
  ring

/-- The relative variance among occupied devices, C = (1 − exp(−n))(1 + g/n) − 1, equals the relative variance over all devices, g/n, minus exp(−n)(1 + g/n). -/
theorem occupied_relative_variance_eq_total_minus_exponential_term (g n : ℝ) (hg : 0 < g) (hn : 0 < n) :
    (1 - exp (-n)) * (1 + g / n) - 1 = g / n - exp (-n) * (1 + g / n) := by
  ring

end LeakageScatterAmongCapacitorsThatHold
